import Mathlib

/-!
# Square-gradient fluid with a symmetric double well: reduced variables and the droplet barrier

A mean-field fluid of density ρ has grand potential density m|∇ρ|² + Bq(ρ−ρ_l)²(ρ−ρ_v)² − p₀ − ρΔμ. Here ρ_l, ρ_v and p₀ are the coexistence densities and pressure, and Δμ is the chemical potential measured from coexistence. Set dr = ρ_l−ρ_v, ρ = (ρ_l+ρ_v)/2 + φ·dr/2 and P = Bq·dr⁴/8. The planar profile's decay length is xs = √(m/Bq)/dr.

Up to a constant, the gradient-free part is P·w(φ), with w(φ) = (1−φ²)²/2 − hs·φ and hs = dr·Δμ/(2P). Uniform liquid and vapour have φ = bs±As; the resulting relations As = √(1−3bs²) and hs = 4bs(1−4bs²) are taken as hypotheses. Also q = 4bs and lams = 6bs/As. The variable ps means φ in the first theorem and (φ−bs)/As in the fourth.

A spherical droplet has equimolar radius R = R_L(1+y), where R_L = 2γ/Δp is the Laplace radius, γ the planar tension and Δp the liquid-minus-vapour pressure.
-/

open Real

namespace SquareGradientFluidWithASymmetric

/-- In terms of the reduced density φ, here ps, the double-well term Bq(ρ−ρ_l)²(ρ−ρ_v)² equals P(1−φ²)²/2, with P = Bq·dr⁴/8. -/
theorem double_well_in_reduced_density (ps Bq dr : ℝ) (hBq : 0 < Bq) (hdr : 0 < dr) :
    Bq * ((dr * ps / 2 - dr / 2) * (dr * ps / 2 + dr / 2)) ^ 2 = Bq * dr ^ 4 / 8 * (1 - ps ^ 2) ^ 2 / 2 := by
  ring

/-- With m = Bq·xs²·dr², the coefficient m·dr²/4 of |∇φ|² in the grand potential density equals 2P·xs². -/
theorem gradient_coefficient_in_reduced_density (Bq dr xs : ℝ) (hBq : 0 < Bq) (hdr : 0 < dr) (hxs : 0 < xs) :
    Bq * xs ^ 2 * dr ^ 2 * dr ^ 2 / 4 = Bq * dr ^ 4 / 8 * 2 * xs ^ 2 := by
  ring

/-- The half-difference As = √(1−3bs²) between the reduced densities of the uniform liquid and vapour satisfies As² = 1/(1 + lams²/12), where lams = 6bs/As, bs > 0 and As ≠ 0. -/
theorem bulk_half_difference_squared_in_terms_of_lams (q bs As lams : ℝ) (hq : 0 < q) (hne : As ≠ 0) (hne1 : 1 + lams ^ 2 / 12 ≠ 0)
    (ebs : bs = q / 4) (eAs : As = √(1 - 3 * bs ^ 2)) (elams : lams = 6 * bs / As) :
    As ^ 2 = 1 / (1 + lams ^ 2 / 12) := by
  subst elams eAs ebs
  grind

/-- The reduced potential w at φ = bs + As·ps, minus its value at the vapour density φ = bs − As, equals As⁴[(1−ps²)²/2 − (4/3)·lams·G], where G = (2 + 3ps − ps³)/4. -/
theorem local_potential_relative_to_vapour (ps q bs As hs lams : ℝ) (hq : 0 < q) (hne : As ≠ 0) (ebs : bs = q / 4)
    (eAs : As = √(1 - 3 * bs ^ 2)) (ehs : hs = 4 * bs * (1 - 4 * bs ^ 2))
    (elams : lams = 6 * bs / As) :
    (1 - (bs + As * ps) ^ 2) ^ 2 / 2 - hs * (bs + As * ps) - (1 - (bs - As) ^ 2) ^ 2 / 2 + hs * (bs - As) = As ^ 4 * ((1 - ps ^ 2) ^ 2 / 2 - 4 / 3 * lams * (2 + 3 * ps - ps ^ 3) / 4) := by
  subst elams ehs eAs ebs
  grind

/-- In units of (4π/3)γR_L², the surface term 4πγR² and the volume term −(4π/3)R³Δp of a droplet of radius R = R_L(1+y) are 3(1+y)² and −2(1+y)³. Their sum is 1 − 3y² − 2y³, with no term linear in y. -/
theorem surface_plus_volume_work_about_laplace_radius (y : ℝ) :
    3 * (1 + y) ^ 2 - 2 * (1 + y) ^ 3 = 1 - 3 * y ^ 2 - 2 * y ^ 3 := by
  ring

end SquareGradientFluidWithASymmetric
